import Mathlib

/-!
# Thickness limit, barrier and anisotropy field of a perpendicular magnetic film

A laterally infinite film, such as CoFeB between MgO layers, is uniformly magnetized and has no bulk anisotropy. Its interfaces favour magnetization normal to the film, while the magnetostatic energy favours the plane.

In SI units, Ks is the interface anisotropy energy per area, summed over both interfaces, Mv the magnetization, tv the magnetic thickness (nominal thickness minus dead layer), and mus the vacuum permeability. All four are positive.

The in-plane minus the perpendicular energy per area is sS = Ks − mus·Mv²·tv/2. For sS > 0 the film is perpendicular, sS is the barrier per area for uniform rotation, and HS = 2·sS/(mus·Mv·tv) is the anisotropy field, the in-plane field that saturates the film. The limiting magnetic thickness for perpendicular magnetization is tcS = 2·Ks/(mus·Mv²), and GS = Ks/sS is the gain. Each derivative varies one of Ks, Mv, tv, holding the others fixed.
-/

open Real

namespace ThicknessLimitBarrierAndAnisotropyField

/-- The anisotropy field equals the magnetization times (tcS/tv − 1), where tcS/tv is the ratio of the limiting to the actual magnetic thickness. -/
theorem anisotropy_field_in_terms_of_limiting_thickness (Ks Mv tv mus sS HS tcS : ℝ) (hKs : 0 < Ks) (hMv : 0 < Mv) (htv : 0 < tv)
    (hmus : 0 < mus) (esS : sS = Ks - mus * Mv ^ 2 * tv / 2)
    (eHS : HS = 2 * sS / (mus * Mv * tv)) (etcS : tcS = 2 * Ks / (mus * Mv ^ 2)) :
    HS = Mv * (tcS / tv - 1) := by
  subst etcS eHS esS
  field_simp

/-- At fixed magnetization, Ks times the derivative of the limiting magnetic thickness with respect to Ks equals that thickness, tcS. -/
theorem limiting_thickness_sensitivity_to_interface_anisotropy (Ks Mv mus tcS : ℝ) (hKs : 0 < Ks) (hMv : 0 < Mv) (hmus : 0 < mus)
    (etcS : tcS = 2 * Ks / (mus * Mv ^ 2)) :
    Ks * deriv (fun Ks ↦ 2 * Ks / (mus * Mv ^ 2)) Ks = tcS := by
  subst etcS
  have hder : HasDerivAt (fun Ks ↦ 2 * Ks / (mus * Mv ^ 2)) _ Ks :=
    ((hasDerivAt_id' _).const_mul 2).div_const (mus * Mv ^ 2)
  rw [hder.deriv]
  ring

/-- At fixed interface anisotropy, Mv times the derivative of the limiting magnetic thickness with respect to Mv equals −2·tcS. -/
theorem limiting_thickness_sensitivity_to_magnetization (Ks Mv mus tcS : ℝ) (hKs : 0 < Ks) (hMv : 0 < Mv) (hmus : 0 < mus)
    (etcS : tcS = 2 * Ks / (mus * Mv ^ 2)) :
    Mv * deriv (fun Mv ↦ 2 * Ks / (mus * Mv ^ 2)) Mv = (-2) * tcS := by
  subst etcS
  have hder : HasDerivAt (fun Mv ↦ 2 * Ks / (mus * Mv ^ 2)) _ Mv :=
    (hasDerivAt_const _ (2 * Ks)).fun_div (((hasDerivAt_id' _).fun_pow 2).const_mul mus) (by positivity)
  rw [hder.deriv]
  field_simp
  ring

/-- For nonzero sS, at fixed magnetization and magnetic thickness, the first-order fractional change of the barrier sS per fractional change of the interface anisotropy equals the gain GS. -/
theorem barrier_sensitivity_to_interface_anisotropy (Ks Mv tv mus sS GS : ℝ) (hKs : 0 < Ks) (hMv : 0 < Mv) (htv : 0 < tv) (hmus : 0 < mus)
    (hne : sS ≠ 0) (esS : sS = Ks - mus * Mv ^ 2 * tv / 2) (eGS : GS = Ks / sS) :
    Ks * deriv (fun Ks ↦ Ks - mus * Mv ^ 2 * tv / 2) Ks / sS = GS := by
  subst eGS esS
  have hder : HasDerivAt (fun Ks ↦ Ks - mus * Mv ^ 2 * tv / 2) _ Ks :=
    (hasDerivAt_id' _).sub_const (mus * Mv ^ 2 * tv / 2)
  rw [hder.deriv]
  ring

/-- For nonzero sS, at fixed interface anisotropy and magnetic thickness, the first-order fractional change of the barrier sS per fractional change of the magnetization equals −2·(GS − 1). -/
theorem barrier_sensitivity_to_magnetization (Ks Mv tv mus sS GS : ℝ) (hKs : 0 < Ks) (hMv : 0 < Mv) (htv : 0 < tv) (hmus : 0 < mus)
    (hne : sS ≠ 0) (esS : sS = Ks - mus * Mv ^ 2 * tv / 2) (eGS : GS = Ks / sS) :
    Mv * deriv (fun Mv ↦ Ks - mus * Mv ^ 2 * tv / 2) Mv / sS = (-2) * (GS - 1) := by
  subst eGS esS
  have hder : HasDerivAt (fun Mv ↦ Ks - mus * Mv ^ 2 * tv / 2) _ Mv :=
    (((((hasDerivAt_id' _).fun_pow 2).const_mul mus).mul_const tv).div_const 2).const_sub Ks
  rw [hder.deriv]
  grind

/-- For nonzero sS, at fixed interface anisotropy and magnetization, the first-order fractional change of the barrier sS per fractional change of the magnetic thickness equals −(GS − 1). -/
theorem barrier_sensitivity_to_magnetic_thickness (Ks Mv tv mus sS GS : ℝ) (hKs : 0 < Ks) (hMv : 0 < Mv) (htv : 0 < tv) (hmus : 0 < mus)
    (hne : sS ≠ 0) (esS : sS = Ks - mus * Mv ^ 2 * tv / 2) (eGS : GS = Ks / sS) :
    tv * deriv (fun tv ↦ Ks - mus * Mv ^ 2 * tv / 2) tv / sS = -(GS - 1) := by
  subst eGS esS
  have hder : HasDerivAt (fun tv ↦ Ks - mus * Mv ^ 2 * tv / 2) _ tv :=
    (((hasDerivAt_id' _).const_mul (mus * Mv ^ 2)).div_const 2).const_sub Ks
  rw [hder.deriv]
  grind

/-- For nonzero sS and HS, at fixed interface anisotropy and magnetization, the first-order fractional change of the anisotropy field per fractional change of the magnetic thickness equals −GS. -/
theorem anisotropy_field_sensitivity_to_magnetic_thickness (Ks Mv tv mus sS GS HS : ℝ) (hKs : 0 < Ks) (hMv : 0 < Mv) (htv : 0 < tv) (hmus : 0 < mus)
    (hne : sS ≠ 0) (hne1 : HS ≠ 0) (esS : sS = Ks - mus * Mv ^ 2 * tv / 2)
    (eGS : GS = Ks / sS) (eHS : HS = 2 * sS / (mus * Mv * tv)) :
    tv * deriv (fun tv ↦ 2 * (Ks - mus * Mv ^ 2 * tv / 2) / (mus * Mv * tv)) tv / HS = -GS := by
  subst eHS eGS esS
  have hder : HasDerivAt (fun tv ↦ 2 * (Ks - mus * Mv ^ 2 * tv / 2) / (mus * Mv * tv)) _ tv :=
    (((((hasDerivAt_id' _).const_mul (mus * Mv ^ 2)).div_const 2).const_sub Ks).const_mul 2).fun_div ((hasDerivAt_id' _).const_mul (mus * Mv)) (by positivity)
  rw [hder.deriv]
  field_simp
  ring

end ThicknessLimitBarrierAndAnisotropyField
